import Mathlib

/-!
# Algebraic steps in reducing the singular Lambert-W well to Kummer's equation

A nonrelativistic particle of mass m, zero angular momentum and energy E < 0 moves in the well V = V₀z/(1+z). Here z = W(−exp(−1−x/σ)), W is the principal Lambert function, x is the radius, and V₀, σ > 0. With u = −z in (0,1), the scaled radius is s = x/σ = u−1−log(u). The coupling is g = σ√(2mV₀)/ħ, the dimensionless decay constant is k = σ√(−2mE)/ħ, and lam = √(g²+k²).

For the wave function ψ/x, put P = lam·ψ−dψ/ds and Q = lam·ψ+dψ/ds. Schrödinger's equation becomes

u·dP/du = (pp−lam·u)P−qq·Q,
u·dQ/du = qq·P−(pp−lam·u)Q,

with pp = (lam²+k²)/(2·lam) and qq = (lam²−k²)/(2·lam).

Setting P = uᵏ·exp(−lam·u)·f(y) with y = 2·lam·u gives Kummer's equation y·d²f/dy²+(1+2k−y)·df/dy−aa·f = 0, whose first parameter is aa = −(lam−k)²/(2·lam). The theorems verify one derivative and three algebraic identities used in this reduction.
-/

open Real

namespace AlgebraicStepsInReducingTheSingular

/-- For u > 0, the derivative of the scaled radius s = u − 1 − log u with respect to u is −(1 − u)/u. -/
theorem deriv_scaled_radius (u : ℝ) (hu : 0 < u) :
    deriv (fun u ↦ u - 1 - log u) u = (-(1 - u)) / u := by
  have hder : HasDerivAt (fun u ↦ u - 1 - log u) _ u :=
    ((hasDerivAt_id' _).sub_const 1).fun_sub ((hasDerivAt_id' _).log (by positivity))
  rw [hder.deriv]
  field_simp
  ring

/-- For positive coupling g and decay constant k, the coefficients pp and qq of the first-order system satisfy pp² − qq² = k². -/
theorem coefficient_squares_differ_by_decay_constant_sq (g k lam pp qq : ℝ) (hg : 0 < g) (hk : 0 < k) (elam : lam = √(g ^ 2 + k ^ 2))
    (epp : pp = (lam ^ 2 + k ^ 2) / (2 * lam)) (eqq : qq = (lam ^ 2 - k ^ 2) / (2 * lam)) :
    pp ^ 2 - qq ^ 2 = k ^ 2 := by
  subst eqq epp elam
  field_simp
  ring

/-- For positive g and k, the difference k − pp equals the Kummer parameter aa = −(lam − k)²/(2·lam). -/
theorem decay_constant_sub_pp_eq_kummer_parameter (g k lam aa pp : ℝ) (hg : 0 < g) (hk : 0 < k) (elam : lam = √(g ^ 2 + k ^ 2))
    (eaa : aa = (-(lam - k) ^ 2) / (2 * lam)) (epp : pp = (lam ^ 2 + k ^ 2) / (2 * lam)) :
    k - pp = aa := by
  subst epp eaa elam
  field_simp
  ring

/-- For positive g and k and nonzero qq, the Kummer parameter aa and the coefficient qq satisfy −aa/qq = (lam − k)/(lam + k). -/
theorem neg_kummer_parameter_div_qq_eq_ratio (g k lam aa qq : ℝ) (hg : 0 < g) (hk : 0 < k) (hne : qq ≠ 0)
    (elam : lam = √(g ^ 2 + k ^ 2)) (eaa : aa = (-(lam - k) ^ 2) / (2 * lam))
    (eqq : qq = (lam ^ 2 - k ^ 2) / (2 * lam)) :
    (-aa) / qq = (lam - k) / (lam + k) := by
  subst eqq eaa elam
  field_simp
  ring

end AlgebraicStepsInReducingTheSingular
